import Mathlib

/-!
# Ripple growth on a diffusion-limited electrode with capillarity

A metal is plated under quasi-steady diffusion control, with Gibbs–Thomson equilibrium at its surface. The ion concentration is harmonic and takes its bulk value at height z = d above the mean surface. G0 is the undisturbed concentration gradient, ce0 the equilibrium concentration at a flat surface, and Gam0 the capillary length. A small ripple ep·cos(kx), with lateral coordinate x and wavenumber k, grows at a rate proportional to k·coth(kd)·(G0−ce0·Gam0·k²).

The layer's Green's function is g = ln[(xi²+(2d−z−zp)²)/(xi²+(z−zp)²)]/(4π), where z and zp are the heights of field point and source, and xi is their lateral separation. In the expansion of g, ep instead scales the surface heights ep·h1 and ep·h2 of these two points. The kernels are gflat = ln(1+4d²/xi²)/(4π) and Pker = 2d/(π(xi²+4d²)).
-/

open Real

namespace RippleGrowthOnADiffusionLimited

/-- At the outer plane z = d, the first-order concentration field above a ripple, whose disturbance is proportional to sinh(k(d − z))·cos(kx), equals the undisturbed value ce0 + G0·d. -/
theorem perturbed_concentration_unchanged_at_outer_plane (x k d ep G0 ce0 Gam0 : ℝ) (hx : 0 < x) (hk : 0 < k) (hd : 0 < d) (hep : 0 < ep)
    (hG0 : 0 < G0) (hce0 : 0 < ce0) (hGam0 : 0 < Gam0) :
    ce0 + G0 * d - ep * (G0 - ce0 * Gam0 * k ^ 2) * (sinh (k * (d - d)) / sinh (k * d) * cos (k * x)) = ce0 + G0 * d := by
  norm_num

/-- With field point and source both on the flat surface z = zp = 0, at lateral separation xi > 0, the Green's function equals gflat. -/
theorem green_function_on_flat_surface (d xi gflat : ℝ) (hd : 0 < d) (hxi : 0 < xi) (hne : xi ^ 2 + (0 - 0) ^ 2 ≠ 0)
    (egflat : gflat = log (1 + 4 * d ^ 2 / xi ^ 2) / (4 * π)) :
    log ((xi ^ 2 + (2 * d - 0 - 0) ^ 2) / (xi ^ 2 + (0 - 0) ^ 2)) / (4 * π) = gflat := by
  subst egflat
  field_simp
  ring

/-- For two points at heights ep·h1 and ep·h2, with h1, h2 and xi positive, the derivative of the Green's function with respect to ep at ep = 0 is −(h1 + h2)·Pker/2. -/
theorem green_function_first_order_in_surface_heights (d xi h1 h2 Pker : ℝ) (hd : 0 < d) (hxi : 0 < xi) (hh1 : 0 < h1) (hh2 : 0 < h2)
    (hne : xi ^ 2 + (0 * h1 - 0 * h2) ^ 2 ≠ 0)
    (ePker : Pker = 2 * d / (π * (xi ^ 2 + 4 * d ^ 2))) :
    deriv (fun ep ↦ log ((xi ^ 2 + (2 * d - ep * h1 - ep * h2) ^ 2) / (xi ^ 2 + (ep * h1 - ep * h2) ^ 2)) / (4 * π)) 0 = (-(h1 + h2)) * Pker / 2 := by
  subst ePker
  have hder : HasDerivAt (fun ep ↦ log ((xi ^ 2 + (2 * d - ep * h1 - ep * h2) ^ 2) / (xi ^ 2 + (ep * h1 - ep * h2) ^ 2)) / (4 * π)) _ 0 :=
    ((((((((hasDerivAt_id' _).mul_const h1).const_sub (2 * d)).fun_sub ((hasDerivAt_id' _).mul_const h2)).fun_pow 2).const_add (xi ^ 2)).fun_div (((((hasDerivAt_id' _).mul_const h1).fun_sub ((hasDerivAt_id' _).mul_const h2)).fun_pow 2).const_add (xi ^ 2)) (by positivity)).log (by positivity)).div_const (4 * π)
  rw [hder.deriv]
  field_simp
  ring

/-- For a field point at z = 0 and lateral separation xi > 0, the derivative of the Green's function with respect to the source height zp at zp = 0 is −Pker/2. -/
theorem green_function_source_height_derivative_on_flat_surface (d xi Pker : ℝ) (hd : 0 < d) (hxi : 0 < xi) (hne : xi ^ 2 + (0 - 0) ^ 2 ≠ 0)
    (ePker : Pker = 2 * d / (π * (xi ^ 2 + 4 * d ^ 2))) :
    deriv (fun zp ↦ log ((xi ^ 2 + (2 * d - 0 - zp) ^ 2) / (xi ^ 2 + (0 - zp) ^ 2)) / (4 * π)) 0 = (-Pker) / 2 := by
  subst ePker
  have hder : HasDerivAt (fun zp ↦ log ((xi ^ 2 + (2 * d - 0 - zp) ^ 2) / (xi ^ 2 + (0 - zp) ^ 2)) / (4 * π)) _ 0 :=
    ((((((hasDerivAt_id' _).const_sub (2 * d - 0)).fun_pow 2).const_add (xi ^ 2)).fun_div ((((hasDerivAt_id' _).const_sub 0).fun_pow 2).const_add (xi ^ 2)) (by positivity)).log (by positivity)).div_const (4 * π)
  rw [hder.deriv]
  field_simp
  ring

/-- At the wavenumber k = √(G0/(3·ce0·Gam0)), the factor k·(G0 − ce0·Gam0·k²) of the growth rate, with coth(kd) replaced by 1, equals (2/3)·G0·k. -/
theorem thick_layer_growth_factor_at_cutoff_over_sqrt_three (G0 ce0 Gam0 : ℝ) (hG0 : 0 < G0) (hce0 : 0 < ce0) (hGam0 : 0 < Gam0) :
    √(G0 / (3 * ce0 * Gam0)) * (G0 - ce0 * Gam0 * (√(G0 / (3 * ce0 * Gam0))) ^ 2) = 2 / 3 * G0 * √(G0 / (3 * ce0 * Gam0)) := by
  grind

end RippleGrowthOnADiffusionLimited
